import Mathlib

/-!
# Preferential sputtering of a Ni–Fe film: steady and transient surface composition

A uniform Ni–Fe film with Ni atomic fraction b is milled by Ar⁺ at constant ion flux J. The ions mix a surface layer holding a constant number N of metal atoms per area, with uniform Ni fraction x, initially b. Each ion ejects yA·x Ni atoms and yB·(1 − x) Fe atoms from this layer; the component yields yA and yB are positive constants. The layer gains atoms only by advancing into the film.

With time t and scaled time u = J·t/N, the layer's Ni balance is dx/du = b·(yA·x + yB·(1 − x)) − yA·x. The symbol Ks = (1 − b)·yA + b·yB is the relaxation rate with respect to u, xst = b·yB/Ks is the steady Ni fraction, and xu = xst + (b − xst)·exp(−Ks·u) is the layer's Ni fraction at scaled time u.
-/

open Real

namespace PreferentialSputteringOfANiFe

/-- The steady Ni/Fe ratio of the layer, xst/(1 − xst), equals the film's ratio b/(1 − b) times the yield ratio yB/yA. -/
theorem steady_surface_ratio (yA yB b Ks xst : ℝ) (hyA : 0 < yA) (hyB : 0 < yB) (hb : 0 < b) (hne : Ks ≠ 0)
    (hne1 : 1 - xst ≠ 0) (hne2 : 1 - b ≠ 0) (eKs : Ks = (1 - b) * yA + b * yB)
    (exst : xst = b * yB / Ks) :
    xst / (1 - xst) = b / (1 - b) * yB / yA := by
  subst exst eKs
  field_simp
  ring

/-- For u > 0, the Ni fraction xu = xst + (b − xst)·exp(−Ks·u) satisfies the layer's Ni balance: its derivative with respect to u equals the Ni supplied per ion, b·(yA·xu + yB·(1 − xu)), minus the Ni ejected per ion, yA·xu. -/
theorem exponential_relaxation_satisfies_nickel_balance (yA yB u b Ks xst xu : ℝ) (hyA : 0 < yA) (hyB : 0 < yB) (hu : 0 < u) (hb : 0 < b)
    (hne : Ks ≠ 0) (hne1 : (1 - b) * yA + b * yB ≠ 0) (eKs : Ks = (1 - b) * yA + b * yB)
    (exst : xst = b * yB / Ks) (exu : xu = xst + (b - xst) * exp ((-Ks) * u)) :
    deriv (fun u ↦ b * yB / ((1 - b) * yA + b * yB) + (b - b * yB / ((1 - b) * yA + b * yB)) * exp ((-((1 - b) * yA + b * yB)) * u)) u = b * (yA * xu + yB * (1 - xu)) - yA * xu := by
  subst exu exst eKs
  have hder : HasDerivAt (fun u ↦ b * yB / ((1 - b) * yA + b * yB) + (b - b * yB / ((1 - b) * yA + b * yB)) * exp ((-((1 - b) * yA + b * yB)) * u)) _ u :=
    (((hasDerivAt_id' _).const_mul (-((1 - b) * yA + b * yB))).exp.const_mul (b - b * yB / ((1 - b) * yA + b * yB))).const_add (b * yB / ((1 - b) * yA + b * yB))
  rw [hder.deriv]
  field_simp
  ring

/-- At u = 0, the layer's Ni fraction xst + (b − xst)·exp(−Ks·u) equals the film's Ni fraction b. -/
theorem exponential_relaxation_starts_at_film_composition (yA yB b : ℝ) (hyA : 0 < yA) (hyB : 0 < yB) (hb : 0 < b)
    (hne : (1 - b) * yA + b * yB ≠ 0) :
    b * yB / ((1 - b) * yA + b * yB) + (b - b * yB / ((1 - b) * yA + b * yB)) * exp ((-((1 - b) * yA + b * yB)) * 0) = b := by
  norm_num

/-- The film's Ni fraction minus the layer's steady Ni fraction, b − xst, equals b·(1 − b)·(yA − yB)/Ks. -/
theorem film_minus_steady_nickel_fraction (yA yB b Ks xst : ℝ) (hyA : 0 < yA) (hyB : 0 < yB) (hb : 0 < b) (hne : Ks ≠ 0)
    (eKs : Ks = (1 - b) * yA + b * yB) (exst : xst = b * yB / Ks) :
    b - xst = b * (1 - b) * (yA - yB) / Ks := by
  subst exst eKs
  field_simp
  ring

end PreferentialSputteringOfANiFe
